import Mathlib

/-!
# Mayer diagrams for hard rods in a box that holds two rods

Hard rods of unit length have centres in [0,2] and activity z. The Mayer bond f is −1 for overlapping rods, otherwise 0. At most two rods fit, so the grand partition function is Xi = Ξ = 1 + 2z + z²/2, and ln Ξ sums the connected diagrams. Whitening a circle fixes its position and drops its activity.

For a white circle at 0 < x ≤ 1, Vcentre, Vend and Vtri are the contributions to the z² coefficient of δln Ξ/δz(x), signs and symmetry factors included, from the three-circle chain with white centre, the chain with a white end, and the triangle. For rod centres 0 < x ≤ y ≤ 1, Bseries is the directly computed expansion through z³ of the symmetric kernel δln Ξ/δf(x,y). The expressions for these quantities are premises; the theorems check algebra.
-/

open Real

namespace MayerDiagramsForHardRodsIn

/-- The contributions (1 + x)²/2 from the chain with white centre, 3/2 + 2x − x²/2 from the chain with a white end, and −((1 + x)² − x²)/2 from the triangle add up to 3/2 + 2x. -/
theorem whitened_chain_and_triangle_coefficients_sum (x Vcentre Vend Vtri : ℝ) (hx : 0 < x) (eVcentre : Vcentre = (1 + x) ^ 2 / 2)
    (eVend : Vend = 3 / 2 + 2 * x - x ^ 2 / 2) (eVtri : Vtri = (-((1 + x) ^ 2 - x ^ 2)) / 2) :
    Vcentre + Vend + Vtri = 3 / 2 + 2 * x := by
  subst eVtri eVend eVcentre
  ring

/-- The terms left by removing one bond, 1 from the single bond, −(1 + x)z − (1 + y)z from the chain and (1 + x)z from the triangle, summed and multiplied by z²/2, equal the direct expansion (z²/2)(1 − (1 + y)z). -/
theorem bond_removal_terms_sum_to_direct_expansion (z x y Bseries : ℝ) (hz : 0 < z) (hx : 0 < x) (hy : 0 < y)
    (eBseries : Bseries = z ^ 2 / 2 * (1 - (1 + y) * z)) :
    z ^ 2 / 2 * (1 - (1 + x) * z - (1 + y) * z + (1 + x) * z) = Bseries := by
  subst eBseries
  ring

/-- For positive activity z, the grand partition function 1 + 2z + z²/2 factorises as (z + 2 − √2)(z + 2 + √2)/2. -/
theorem grand_partition_function_factorisation (z Xi : ℝ) (hz : 0 < z) (eXi : Xi = 1 + 2 * z + z ^ 2 / 2) :
    (z + 2 - √2) * (z + 2 + √2) / 2 = Xi := by
  subst eXi
  grind

end MayerDiagramsForHardRodsIn
